import Mathlib

/-!
# Drift of a sodium ion sheet in a gate oxide on silicon carbide

A thin sheet of n sodium ions per unit area, each with charge q, drifts through an oxide of thickness d and permittivity ep from the SiC interface to the gate. The oxide is a uniform linear dielectric, and the gate is lower in potential than the interface by the constant voltage U. The sheet is at distance s from the interface. Em and Ep are the fields on its SiC side and its gate side, positive towards the gate. The ions have the constant mobility mu and move by drift alone. The gate charge per unit area is −ep·Ep, and to lowest order in n the drift velocity is mu·U/d.

For the motion in the mean of the two fields, b = q·n·d/(ep·U) is the sheet's relative charge, w = mu·U·t/d² is the dimensionless form of the time t, and usol is the position s/d at w for a start at the interface.
-/

open Real

namespace DriftOfASodiumIonSheet

/-- With the given fields Em and Ep on the two sides of the sheet, their mean is U/d − (q·n/ep)·(1/2 − s/d). -/
theorem mean_field_at_ion_sheet (s q n ep d U Em Ep : ℝ) (hs : 0 < s) (hq : 0 < q) (hn : 0 < n) (hep : 0 < ep)
    (hd : 0 < d) (hU : 0 < U) (eEm : Em = U / d - q * n / ep * (1 - s / d))
    (eEp : Ep = Em + q * n / ep) :
    (Em + Ep) / 2 = U / d - q * n / ep * (1 / 2 - s / d) := by
  subst eEp eEm
  ring

/-- The derivative of the gate charge per unit area with respect to the sheet position s, times the drift velocity mu·U/d, is −q·n·mu·U/d². -/
theorem gate_charge_rate_during_drift (s q n ep d mu U : ℝ) (hs : 0 < s) (hq : 0 < q) (hn : 0 < n) (hep : 0 < ep) (hd : 0 < d)
    (hmu : 0 < mu) (hU : 0 < U) :
    deriv (fun s ↦ (-ep) * (U / d - q * n / ep * (1 - s / d) + q * n / ep)) s * mu * U / d = (-q) * n * mu * U / d ^ 2 := by
  have hder : HasDerivAt (fun s ↦ (-ep) * (U / d - q * n / ep * (1 - s / d) + q * n / ep)) _ s :=
    ((((((hasDerivAt_id' _).div_const d).const_sub 1).const_mul (q * n / ep)).const_sub (U / d)).add_const (q * n / ep)).const_mul (-ep)
  rw [hder.deriv]
  field_simp

/-- The relative position (1 − b/2)·(exp(b·w) − 1)/b satisfies the equation of motion: its derivative with respect to w is 1 − b/2 + b·usol. -/
theorem sheet_position_satisfies_equation_of_motion (b w usol : ℝ) (hb : 0 < b) (hw : 0 < w)
    (eusol : usol = (1 - b / 2) * (exp (b * w) - 1) / b) :
    deriv (fun w ↦ (1 - b / 2) * (exp (b * w) - 1) / b) w = 1 - b / 2 + b * usol := by
  subst eusol
  have hder : HasDerivAt (fun w ↦ (1 - b / 2) * (exp (b * w) - 1) / b) _ w :=
    ((((hasDerivAt_id' _).const_mul b).exp.sub_const 1).const_mul (1 - b / 2)).div_const b
  rw [hder.deriv]
  field_simp
  ring

end DriftOfASodiumIonSheet
